import Mathlib

/-!
# Readout noise and Brownian noise in a vibrating gyroscope

A gyroscope's proof mass m is driven with peak amplitude X at angular frequency w. Its sense mode has viscous damping coefficient m·w/q, where q is the quality factor, and half-width γ = w/(2q). kT is Boltzmann's constant times temperature. A piezoelectric film converts sense displacement into charge q0, read by an otherwise ideal amplifier with input noise voltage vn and feedback capacitance cb; ca is the film and wiring capacitance.

Noise densities are one-sided. The Brownian force density is 4·kT·m·w/q, the Coriolis force amplitude per unit rotation rate is 2·m·w·X, and synchronous demodulation doubles noise densities. For a mode split D (sense minus drive angular frequency) small compared with w, readout and Brownian rate noise are equal when D² + γ² = kT/(m·q·w·Sₓ), where Sₓ is the readout's displacement noise density. All theorem variables are positive.
-/

open Real

namespace ReadoutNoiseAndBrownianNoiseIn

/-- The output voltage vₒ = −(q0 − (ca + cb)·vn)/cb satisfies the charge balance ca·vn + cb·(vn − vₒ) = q0 at the amplifier's inverting input. -/
theorem amplifier_output_satisfies_charge_balance (ca cb vn q0 : ℝ) (hca : 0 < ca) (hcb : 0 < cb) (hvn : 0 < vn) (hq0 : 0 < q0) :
    ca * vn + cb * (vn + (q0 - (ca + cb) * vn) / cb) = q0 := by
  field_simp
  ring

/-- Twice the Brownian force density, divided by the square of the Coriolis force amplitude per unit rotation rate, equals 2·kT/(m·q·w·X²), the Brownian rate noise density. -/
theorem brownian_rate_noise_density (m w q X kT : ℝ) (hm : 0 < m) (hw : 0 < w) (hq : 0 < q) (hX : 0 < X) (hkT : 0 < kT) :
    2 * (4 * kT * m * w / q) / (2 * m * w * X) ^ 2 = 2 * kT / (m * q * w * X ^ 2) := by
  field_simp
  ring

/-- At the readout displacement noise density Sₓ = 4·kT·q/(m·w³), the term kT/(m·q·w·Sₓ) of the equal-noise condition equals the squared half-width (w/(2q))² of the sense mode. -/
theorem crossing_term_eq_half_width_sq_at_threshold_readout_noise (m w q kT : ℝ) (hm : 0 < m) (hw : 0 < w) (hq : 0 < q) (hkT : 0 < kT) :
    kT / (m * q * w * (4 * kT * q / (m * w ^ 3))) = (w / (2 * q)) ^ 2 := by
  field_simp
  ring

end ReadoutNoiseAndBrownianNoiseIn
